import Mathlib

/-!
# Converting a two-stage Foster thermal network to a Cauer ladder

A two-stage Foster thermal network is converted to a Cauer ladder with the same impedance at the heated node. All elements are constant, and temperatures are rises above a fixed reference. The Foster stages have resistances r1, r2 and time constants x1, x2; u = x1/x2.

In the ladder, heat enters at the first node. Capacitance ca links this node to the reference, and resistance ra links it to the second node, from which capacitance cb and resistance rb lead to the reference. For a general ladder, ra, rb, ca, cb are written a1, a2, k1, k2, and s is the Laplace variable, taken real and positive.

The conversion uses rsum = r1 + r2, msum = r1·x2 + r2·x1 and tb = x1 + x2 − rsum·ca, the time constant rb·cb.
-/

open Real

namespace ConvertingATwoStageFosterThermal

/-- The determinant of the ladder's two Laplace-transformed heat balances, each divided by its node's capacitance, is multiplied by both resistances and both capacitances. The result is the quadratic in s that forms the denominator of the ladder impedance. -/
theorem ladder_determinant_eq_impedance_denominator (s a1 a2 k1 k2 : ℝ) (hs : 0 < s) (ha1 : 0 < a1) (ha2 : 0 < a2) (hk1 : 0 < k1)
    (hk2 : 0 < k2) :
    ((s + 1 / (a1 * k1)) * (s + (1 / a1 + 1 / a2) / k2) - 1 / (a1 ^ 2 * k1 * k2)) * a1 * a2 * k1 * k2 = 1 + s * (k1 * (a1 + a2) + k2 * a2) + s ^ 2 * a1 * a2 * k1 * k2 := by
  field_simp
  ring

/-- For the converted ladder, the first capacitance times the total resistance, plus the second capacitance times the second resistance, equals the sum of the two Foster time constants. -/
theorem ladder_resistance_capacitance_sum_eq_sum_of_time_constants (r1 r2 x1 x2 msum ca rsum tb ra rb cb : ℝ) (hr1 : 0 < r1) (hr2 : 0 < r2) (hx1 : 0 < x1)
    (hx2 : 0 < x2) (hne : tb ≠ 0) (hne1 : rb ≠ 0) (emsum : msum = r1 * x2 + r2 * x1)
    (eca : ca = x1 * x2 / msum) (ersum : rsum = r1 + r2) (etb : tb = x1 + x2 - rsum * ca)
    (era : ra = msum / tb) (erb : rb = rsum - ra) (ecb : cb = tb / rb) :
    ca * (ra + rb) + cb * rb = x1 + x2 := by
  subst ecb erb era etb ersum eca emsum
  grind

/-- At fixed Foster resistances, the derivative of the first ladder resistance with respect to the time constant ratio u, taken at u = 0, is twice the second Foster resistance. -/
theorem deriv_first_ladder_resistance_at_zero_time_constant_ratio (r1 r2 : ℝ) (hr1 : 0 < r1) (hr2 : 0 < r2) (hne : r1 + r2 * 0 ^ 2 ≠ 0) :
    deriv (fun u ↦ (r1 + r2 * u) ^ 2 / (r1 + r2 * u ^ 2)) 0 = 2 * r2 := by
  have hder : HasDerivAt (fun u ↦ (r1 + r2 * u) ^ 2 / (r1 + r2 * u ^ 2)) _ 0 :=
    ((((hasDerivAt_id' _).const_mul r2).const_add r1).fun_pow 2).fun_div ((((hasDerivAt_id' _).fun_pow 2).const_mul r2).const_add r1) (by positivity)
  rw [hder.deriv]
  field_simp
  ring

/-- At fixed Foster resistances, the ratio of the second ladder capacitance to the second Foster capacitance has the derivative 2 − r2/r1 with respect to the time constant ratio u at u = 0. -/
theorem deriv_relative_second_ladder_capacitance_at_zero_time_constant_ratio (r1 r2 : ℝ) (hr1 : 0 < r1) (hr2 : 0 < r2) (hne : r1 * (r1 + r2 * 0) * (1 - 0) ^ 2 ≠ 0) :
    deriv (fun u ↦ (r1 + r2 * u ^ 2) ^ 2 / (r1 * (r1 + r2 * u) * (1 - u) ^ 2)) 0 = 2 - r2 / r1 := by
  have hder : HasDerivAt (fun u ↦ (r1 + r2 * u ^ 2) ^ 2 / (r1 * (r1 + r2 * u) * (1 - u) ^ 2)) _ 0 :=
    (((((hasDerivAt_id' _).fun_pow 2).const_mul r2).const_add r1).fun_pow 2).fun_div (((((hasDerivAt_id' _).const_mul r2).const_add r1).const_mul r1).fun_mul (((hasDerivAt_id' _).const_sub 1).fun_pow 2)) (by positivity)
  rw [hder.deriv]
  field_simp
  ring

end ConvertingATwoStageFosterThermal
